import Mathlib

/-!
# Ge layer rejected by the oxidation of a SiGe alloy

A flat SiGe layer with Ge atomic fraction x is oxidised at fixed area. Only Si oxidises, and the rejected Ge collects as a pure, dense layer between oxide and alloy, without interdiffusion of Ge and Si. Both atoms occupy the same volume in the alloy and in the pure solids, and the alloy is thick enough to supply the Si. The oxide thickness is w, and p is the oxide thickness grown per unit thickness of pure Si consumed. The atom balance then gives w / (p(1 − x)) for the thickness of alloy consumed and x · w / (p(1 − x)) for the thickness of the Ge layer. With s = w/p, the equivalent thickness of pure Si consumed, the Ge layer has thickness s · x / (1 − x).
-/

open Real

namespace GeLayerRejectedByTheOxidation

/-- The oxide thickness plus the Ge layer thickness minus the thickness of alloy consumed equals w(1 − 1/p). This is the rise of the top surface, and it does not depend on the Ge fraction. -/
theorem surface_rise_eq_oxide_thickness_mul (x p w : ℝ) (hx : 0 < x) (hp : 0 < p) (hw : 0 < w) (hne : p * (1 - x) ≠ 0) :
    w + x * w / (p * (1 - x)) - w / (p * (1 - x)) = w * (1 - 1 / p) := by
  grind

/-- The derivative of the Ge layer thickness with respect to the Ge fraction x, at fixed equivalent Si thickness s, is s / (1 − x)². -/
theorem deriv_ge_thickness_wrt_ge_fraction (x s : ℝ) (hx : 0 < x) (hs : 0 < s) (hne : 1 - x ≠ 0) (hne1 : (1 - x) ^ 2 ≠ 0) :
    deriv (fun x ↦ s * x / (1 - x)) x = s / (1 - x) ^ 2 := by
  have hder : HasDerivAt (fun x ↦ s * x / (1 - x)) _ x :=
    ((hasDerivAt_id' _).const_mul s).fun_div ((hasDerivAt_id' _).const_sub 1) hne
  rw [hder.deriv]
  ring

end GeLayerRejectedByTheOxidation
